import Mathlib

/-!
# Spin–rotation coupling in a ²Σ diatomic: the values of N·S for J = N ± 1/2

In a diatomic radical in a ²Σ state, the electron spin S couples to the rotation of the molecule through the term γ N·S, where γ is the spin–rotation constant and N is the angular momentum apart from spin. Angular momenta are in units of ħ, and nuclear spins are left out. Squaring the total angular momentum J = N + S gives, in terms of quantum numbers,

N·S = [J(J+1) − N(N+1) − 3/4]/2,

where 3/4 is S(S+1) for spin 1/2. The theorems take this expression as given and evaluate it algebraically for J = N + 1/2 and J = N − 1/2. The symbol Nq stands for the rotational quantum number N and is treated as a positive real number.
-/

open Real

namespace SpinRotationCouplingInADiatomic

/-- For J = N + 1/2, the expression [J(J+1) − N(N+1) − 3/4]/2 for N·S equals N/2. -/
theorem n_dot_s_for_j_eq_n_plus_half (Nq : ℝ) (hNq : 0 < Nq) :
    ((Nq + 1 / 2) * (Nq + 3 / 2) - Nq * (Nq + 1) - 3 / 4) / 2 = Nq / 2 := by
  ring

/-- For J = N − 1/2, the expression [J(J+1) − N(N+1) − 3/4]/2 for N·S equals −(N+1)/2. -/
theorem n_dot_s_for_j_eq_n_minus_half (Nq : ℝ) (hNq : 0 < Nq) :
    ((Nq - 1 / 2) * (Nq + 1 / 2) - Nq * (Nq + 1) - 3 / 4) / 2 = (-(Nq + 1)) / 2 := by
  ring

end SpinRotationCouplingInADiatomic
